import Mathlib

/-!
# Static and vibrational parts of a crystal's pressure from three temperatures

A crystal is held at fixed molar volume V. Its vibrations follow the Debye model, with a Debye temperature θ that depends on V alone. At high temperature T, to the order kept here, its pressure is p0 + Aa·T + Bb/T.

Here p0 = −dΦ/dV, where Φ is the molar static-lattice energy, without zero-point energy. The coefficients are Aa = 3nRγ/V and Bb = Aa·θ²/20, both positive, with n the number of atoms per formula unit, R the gas constant and γ = −d ln θ/d ln V the Grüneisen parameter.

The pressures q1, q2 and q3 belong to the equally spaced absolute temperatures u, u + s and u + 2s, and are taken to follow this formula exactly.
-/

open Real

namespace StaticAndVibrationalPartsOfA

/-- The coefficient Bb of the 1/T term equals the product of the three temperatures times the second difference of the pressures, divided by twice the square of the temperature step. -/
theorem inverse_temperature_coefficient_from_three_pressures (u s Aa Bb p0 q1 q2 q3 : ℝ) (hu : 0 < u) (hs : 0 < s) (hAa : 0 < Aa) (hBb : 0 < Bb)
    (eq1 : q1 = p0 + Aa * u + Bb / u) (eq2 : q2 = p0 + Aa * (u + s) + Bb / (u + s))
    (eq3 : q3 = p0 + Aa * (u + 2 * s) + Bb / (u + 2 * s)) :
    u * (u + s) * (u + 2 * s) * (q1 - 2 * q2 + q3) / (2 * s ^ 2) = Bb := by
  subst eq3 eq2 eq1
  field_simp
  ring

/-- The coefficient Aa of the term linear in T equals the second difference of the products of temperature and pressure, divided by twice the square of the temperature step. -/
theorem linear_temperature_coefficient_from_three_pressures (u s Aa Bb p0 q1 q2 q3 : ℝ) (hu : 0 < u) (hs : 0 < s) (hAa : 0 < Aa) (hBb : 0 < Bb)
    (eq1 : q1 = p0 + Aa * u + Bb / u) (eq2 : q2 = p0 + Aa * (u + s) + Bb / (u + s))
    (eq3 : q3 = p0 + Aa * (u + 2 * s) + Bb / (u + 2 * s)) :
    (u * q1 - 2 * (u + s) * q2 + (u + 2 * s) * q3) / (2 * s ^ 2) = Aa := by
  subst eq3 eq2 eq1
  field_simp
  ring

/-- The volume derivative of the static-lattice energy, dΦ/dV = −p0, equals a linear combination of the three pressures whose coefficients depend only on the temperatures. -/
theorem static_energy_volume_derivative_from_three_pressures (u s Aa Bb p0 q1 q2 q3 : ℝ) (hu : 0 < u) (hs : 0 < s) (hAa : 0 < Aa) (hBb : 0 < Bb)
    (eq1 : q1 = p0 + Aa * u + Bb / u) (eq2 : q2 = p0 + Aa * (u + s) + Bb / (u + s))
    (eq3 : q3 = p0 + Aa * (u + 2 * s) + Bb / (u + 2 * s)) :
    (u * (2 * u + 3 * s) * q1 - 4 * (u + s) ^ 2 * q2 + (u + 2 * s) * (2 * u + s) * q3) / (2 * s ^ 2) = -p0 := by
  subst eq3 eq2 eq1
  field_simp
  ring

end StaticAndVibrationalPartsOfA
